import Mathlib

/-!
# Hydrogen utilisation in a purged silicon epitaxy recycle loop

A silicon epitaxy reactor recycles its exhaust hydrogen in a well-mixed loop at steady state. Flows and mole fractions count only H₂ and N₂. Hydrogen is consumed at molar rate Cs. Inert nitrogen enters only with the make-up flow F, at mole fraction a, and leaves only with the purge flow p, at the loop's nitrogen mole fraction b. Physically, 0 < a < b < 1.

The balances F·a = p·b and F(1 − a) = Cs + p(1 − b) give F = Cs·b/(b − a) and b = a(1 + Cs/p); these solutions are taken as given. The utilisation U = Cs/(F(1 − a)) is the consumed fraction of the make-up hydrogen. In a variant, a separator discharges gas whose nitrogen-to-hydrogen ratio is k times the loop's.
-/

open Real

namespace HydrogenUtilisationInAPurgedSilicon

/-- With make-up flow Cs·b/(b − a), the hydrogen consumption divided by the hydrogen supply equals (b − a)/(b(1 − a)). -/
theorem utilisation_from_nitrogen_fractions (a b Cs : ℝ) (ha : 0 < a) (hb : 0 < b) (hCs : 0 < Cs)
    (hne : (1 - a) * Cs * b / (b - a) ≠ 0) (hne1 : b - a ≠ 0) (hne2 : b * (1 - a) ≠ 0) :
    Cs / ((1 - a) * Cs * b / (b - a)) = (b - a) / (b * (1 - a)) := by
  field_simp

/-- The utilisation equals (1 − a/b)/(1 − a), where a/b is the ratio of the make-up nitrogen fraction to that of the loop. -/
theorem utilisation_from_ratio_of_nitrogen_fractions (a b : ℝ) (ha : 0 < a) (hb : 0 < b) (hne : b * (1 - a) ≠ 0) (hne1 : 1 - a ≠ 0) :
    (b - a) / (b * (1 - a)) = (1 - a / b) / (1 - a) := by
  field_simp

/-- The wasted fraction of hydrogen, 1 − U, equals the nitrogen-to-hydrogen ratio of the make-up gas, a/(1 − a), divided by that of the loop, b/(1 − b). -/
theorem wasted_fraction_eq_quotient_of_nitrogen_to_hydrogen_ratios (a b : ℝ) (ha : 0 < a) (hb : 0 < b) (hne : b * (1 - a) ≠ 0) (hne1 : b / (1 - b) ≠ 0)
    (hne2 : 1 - a ≠ 0) (hne3 : 1 - b ≠ 0) :
    1 - (b - a) / (b * (1 - a)) = a / (1 - a) / (b / (1 - b)) := by
  field_simp
  ring

/-- At fixed loop composition, the derivative of the utilisation with respect to the make-up nitrogen fraction a is −(1 − b)/(b(1 − a)²). -/
theorem utilisation_deriv_makeup_nitrogen_fraction (a b : ℝ) (ha : 0 < a) (hb : 0 < b) (hne : b * (1 - a) ≠ 0) (hne1 : b * (1 - a) ^ 2 ≠ 0) :
    deriv (fun a ↦ (b - a) / (b * (1 - a))) a = (-(1 - b)) / (b * (1 - a) ^ 2) := by
  have hder : HasDerivAt (fun a ↦ (b - a) / (b * (1 - a))) _ a :=
    ((hasDerivAt_id' _).const_sub b).fun_div (((hasDerivAt_id' _).const_sub 1).const_mul b) hne
  rw [hder.deriv]
  field_simp
  ring

/-- At fixed make-up composition, the derivative of the utilisation with respect to the loop nitrogen fraction b is a/(b²(1 − a)). -/
theorem utilisation_deriv_loop_nitrogen_fraction (a b : ℝ) (ha : 0 < a) (hb : 0 < b) (hne : b * (1 - a) ≠ 0) (hne1 : b ^ 2 * (1 - a) ≠ 0) :
    deriv (fun b ↦ (b - a) / (b * (1 - a))) b = a / (b ^ 2 * (1 - a)) := by
  have hder : HasDerivAt (fun b ↦ (b - a) / (b * (1 - a))) _ b :=
    ((hasDerivAt_id' _).sub_const a).fun_div ((hasDerivAt_id' _).mul_const (1 - a)) hne
  rw [hder.deriv]
  field_simp
  ring

/-- At the loop nitrogen fraction a(1 + Cs/p) set by a prescribed purge flow p, the utilisation equals Cs/((Cs + p)(1 − a)). -/
theorem utilisation_at_prescribed_purge_flow (a Cs p : ℝ) (ha : 0 < a) (hCs : 0 < Cs) (hp : 0 < p)
    (hne : a * (1 + Cs / p) * (1 - a) ≠ 0) (hne1 : (Cs + p) * (1 - a) ≠ 0) :
    (a * (1 + Cs / p) - a) / (a * (1 + Cs / p) * (1 - a)) = Cs / ((Cs + p) * (1 - a)) := by
  field_simp
  ring

/-- The dilute estimate 1 − a/b differs from the utilisation by the relative amount 1 − (1 − a/b)/U = a, the make-up nitrogen fraction. -/
theorem dilute_estimate_relative_error_eq_makeup_nitrogen_fraction (a b : ℝ) (ha : 0 < a) (hb : 0 < b) (hne : (b - a) / (b * (1 - a)) ≠ 0)
    (hne1 : b * (1 - a) ≠ 0) :
    1 - (1 - a / b) / ((b - a) / (b * (1 - a))) = a := by
  grind

/-- Doubling the loop nitrogen fraction from b to 2b at fixed make-up composition changes the utilisation by a/(2b(1 − a)). -/
theorem utilisation_gain_on_doubling_loop_nitrogen_fraction (a b : ℝ) (ha : 0 < a) (hb : 0 < b) (hne : 2 * b * (1 - a) ≠ 0) (hne1 : b * (1 - a) ≠ 0) :
    (2 * b - a) / (2 * b * (1 - a)) - (b - a) / (b * (1 - a)) = a / (2 * b * (1 - a)) := by
  field_simp
  ring

/-- Discharged gas with nitrogen fraction k·b/(1 + (k − 1)b) has a nitrogen-to-hydrogen ratio k times the loop's ratio b/(1 − b). -/
theorem enriched_purge_nitrogen_to_hydrogen_ratio (b k : ℝ) (hb : 0 < b) (hk : 0 < k) (hne : 1 - k * b / (1 + (k - 1) * b) ≠ 0)
    (hne1 : 1 + (k - 1) * b ≠ 0) (hne2 : 1 - b ≠ 0) :
    k * b / (1 + (k - 1) * b) / (1 - k * b / (1 + (k - 1) * b)) = k * b / (1 - b) := by
  grind

end HydrogenUtilisationInAPurgedSilicon
